import Mathlib

/-!
# Exposure latitude and depth of focus with a mixed dose–focus term

In lithography, the width of a printed line depends on the defocus z and on u, the logarithm of the dose relative to the dose that gives the target width at best focus. The deviation from the target width is modelled as A1·u + B1·z² + C1·u·z², with positive coefficients, and may be at most T1 in magnitude. The scaled variables are w = A1·u/T1 and t = B1·z²/(2·T1). The scaled mixed coefficient is k = 2·T1·C1/(A1·B1), taken below 2.

A process window is a rectangle in u and z, centred on best focus, with every point within tolerance. Its depth of focus, the full range of z, is q·2√(2·T1/B1), with q² ≤ 2/(2 − k). The relative exposure latitude hfull is the greatest length of its u interval, divided by 2·T1/A1.
-/

open Real

namespace ExposureLatitudeAndDepthOfFocus

/-- The linewidth deviation divided by the tolerance T1 equals w + 2t + k·w·t in the scaled dose and focus variables, with k = 2·T1·C1/(A1·B1). -/
theorem scaled_linewidth_deviation_with_mixed_term (t w A1 B1 C1 T1 : ℝ) (ht : 0 < t) (hw : 0 < w) (hA1 : 0 < A1) (hB1 : 0 < B1)
    (hC1 : 0 < C1) (hT1 : 0 < T1) :
    (A1 * (T1 * w / A1) + B1 * (2 * T1 * t / B1) + C1 * (T1 * w / A1) * (2 * T1 * t / B1)) / T1 = w + 2 * t + 2 * T1 * C1 / (A1 * B1) * w * t := by
  field_simp

/-- Half the distance between the scaled dose limits −1 and (1 − 2q²)/(1 + kq²) equals the relative exposure latitude (1 − (1 − k/2)q²)/(1 + kq²). -/
theorem relative_latitude_from_scaled_dose_limits (q k hfull : ℝ) (hq : 0 < q) (hk : 0 < k)
    (ehfull : hfull = (1 - (1 - k / 2) * q ^ 2) / (1 + k * q ^ 2)) :
    ((1 - 2 * q ^ 2) / (1 + k * q ^ 2) + 1) / 2 = hfull := by
  subst ehfull
  field_simp
  ring

/-- The relative exposure latitude with the mixed term minus 1 − q², its value without that term, equals −kq²(1/2 − q²)/(1 + kq²). -/
theorem latitude_difference_from_additive_law (q k hfull : ℝ) (hq : 0 < q) (hk : 0 < k)
    (ehfull : hfull = (1 - (1 - k / 2) * q ^ 2) / (1 + k * q ^ 2)) :
    hfull - (1 - q ^ 2) = (-k) * q ^ 2 * (1 / 2 - q ^ 2) / (1 + k * q ^ 2) := by
  subst ehfull
  field_simp
  ring

end ExposureLatitudeAndDepthOfFocus
